import Mathlib

/-!
# Square-law currents in a memory cell with a storage and a select transistor

A memory cell consists of two n-channel transistors in series: a storage transistor between the grounded source line and an internal node, and a select transistor between that node and the bit line. Both obey the long-channel square law with constant gain factors, ka for the storage and kb for the select transistor. Their overdrives, gate voltage measured from ground minus threshold, are ua and ub respectively. The internal node voltage is z, and xa is its value at one particular current reading. All these quantities are positive.

The model takes the storage current to be ka·(ua·z − z²/2) in triode (z ≤ ua) and ka·ua²/2 in saturation. The saturated select transistor carries kb·(ub − z)²/2 (z < ub). At the operating point the storage and select currents are equal. The theorems are algebraic identities between these expressions.
-/

open Real

namespace SquareLawCurrentsInAMemory

/-- The triode current of the storage transistor minus the saturation current of the select transistor equals −1/2 times the quadratic (ka + kb)·z² − 2·(ka·ua + kb·ub)·z + kb·ub² in the node voltage z. -/
theorem storage_minus_select_current_eq_quadratic (z ka kb ua ub : ℝ) (hz : 0 < z) (hka : 0 < ka) (hkb : 0 < kb) (hua : 0 < ua)
    (hub : 0 < ub) :
    ka * (ua * z - z ^ 2 / 2) - kb * (ub - z) ^ 2 / 2 = (-((ka + kb) * z ^ 2 - 2 * (ka * ua + kb * ub) * z + kb * ub ^ 2)) / 2 := by
  ring

/-- The triode current of the storage transistor at node voltage xa divided by its saturation current, written with the common gain factor cancelled, equals 1 − (1 − xa/ua)². -/
theorem triode_to_saturation_current_ratio (ua xa : ℝ) (hua : 0 < ua) (hxa : 0 < xa) :
    (ua * xa - xa ^ 2 / 2) / (ua ^ 2 / 2) = 1 - (1 - xa / ua) ^ 2 := by
  field_simp
  ring

end SquareLawCurrentsInAMemory
